import Mathlib

/-!
# Energy release rate of an impermeable crack in a piezoelectric

An unbounded, linear piezoelectric of class C₆ᵥ contains a straight crack of half-length b, with its front and the poling axis along z and its plane normal to y. The crack faces are free of traction and electrically impermeable (D_y = 0). Strains are small and fields static. The remote loads are the shear stress ts = σ_zy and the electric displacement ds = D_y. They produce the remote engineering shear strain gs = ∂w/∂y, with w the displacement along z, and the remote electric field Es = E_y. The material constants are the stiffness cs = c₄₄ at constant electric field, the piezoelectric coefficient es = e₁₅ and the permittivity ps = ε₁₁ at constant strain, with Ds = cs·ps + es². At fixed remote loads, the crack lowers the potential energy per unit length along z by πb²(ts·gs − ds·Es)/2.
-/

open Real

namespace EnergyReleaseRateOfAnImpermeable

/-- The remote stress times strain minus electric displacement times electric field, written in terms of the applied stress and electric displacement. -/
theorem stress_strain_minus_displacement_field_eq_load_form (cs es ps ts ds Ds Es gs : ℝ) (hcs : 0 < cs) (hes : 0 < es) (hps : 0 < ps) (hts : 0 < ts)
    (hds : 0 < ds) (eDs : Ds = cs * ps + es ^ 2) (eEs : Es = (cs * ds - es * ts) / Ds)
    (egs : gs = (ps * ts + es * ds) / Ds) :
    ts * gs - ds * Es = (ps * ts ^ 2 + 2 * es * ts * ds - cs * ds ^ 2) / Ds := by
  subst egs eEs eDs
  ring

/-- Half the derivative of the potential energy decrease with respect to the crack half-length b equals the energy release rate per tip, expressed in the applied stress and electric displacement. -/
theorem impermeable_energy_release_rate_from_energy_decrease (b cs es ps ts ds Ds : ℝ) (hb : 0 < b) (hcs : 0 < cs) (hes : 0 < es) (hps : 0 < ps)
    (hts : 0 < ts) (hds : 0 < ds) (eDs : Ds = cs * ps + es ^ 2) :
    deriv (fun b ↦ π * b ^ 2 * (ts * ((ps * ts + es * ds) / (cs * ps + es ^ 2)) - ds * ((cs * ds - es * ts) / (cs * ps + es ^ 2))) / 2) b / 2 = π * b / 2 * (ps * ts ^ 2 + 2 * es * ts * ds - cs * ds ^ 2) / Ds := by
  subst eDs
  have hder : HasDerivAt (fun b ↦ π * b ^ 2 * (ts * ((ps * ts + es * ds) / (cs * ps + es ^ 2)) - ds * ((cs * ds - es * ts) / (cs * ps + es ^ 2))) / 2) _ b :=
    ((((hasDerivAt_id' _).fun_pow 2).const_mul π).mul_const (ts * ((ps * ts + es * ds) / (cs * ps + es ^ 2)) - ds * ((cs * ds - es * ts) / (cs * ps + es ^ 2)))).div_const 2
  rw [hder.deriv]
  ring

/-- The remote stress times strain minus electric displacement times electric field equals the squared stress minus Ds times the squared electric field, all divided by the stiffness. -/
theorem stress_strain_minus_displacement_field_eq_stress_field_form (cs es ps ts ds Ds Es gs : ℝ) (hcs : 0 < cs) (hes : 0 < es) (hps : 0 < ps) (hts : 0 < ts)
    (hds : 0 < ds) (eDs : Ds = cs * ps + es ^ 2) (eEs : Es = (cs * ds - es * ts) / Ds)
    (egs : gs = (ps * ts + es * ds) / Ds) :
    ts * gs - ds * Es = (ts ^ 2 - Ds * Es ^ 2) / cs := by
  subst egs eEs eDs
  field_simp
  ring

end EnergyReleaseRateOfAnImpermeable
